import Mathlib

/-!
# Dopant activation by a spike and a flash in either order

An implanted layer receives two heat pulses, a spike and a flash. The active fraction is the number of electrically active dopant atoms divided by the number of all dopant atoms. During a pulse it changes at a rate coefficient times (approached fraction − active fraction). Each pulse has the same rate coefficient and approached fraction in either position, and nothing changes between pulses.

p0 is the active fraction before the first pulse; As and Af are the fractions approached in the spike and in the flash. For a spike with rate coefficient b·t, t is the time since its start, b the constant slope of the coefficient, and sol the active fraction at time t. u and v are the time integrals of the rate coefficient over the spike and over the flash. seqSF is the final active fraction with the spike first, seqFS with the flash first. Dsym is (Af − As)·(1 − exp(−u))·(1 − exp(−v)).
-/

open Real

namespace DopantActivationByASpikeAnd

/-- The time derivative of the active fraction As + (p0 − As)·exp(−b·t²/2) is b·t times the difference As minus the active fraction. -/
theorem deriv_active_fraction_of_linear_rate (t b p0 As sol : ℝ) (ht : 0 < t) (hb : 0 < b) (hp0 : 0 < p0) (hAs : 0 < As)
    (esol : sol = As + (p0 - As) * exp ((-b) * t ^ 2 / 2)) :
    deriv (fun t ↦ As + (p0 - As) * exp ((-b) * t ^ 2 / 2)) t = b * t * (As - sol) := by
  subst esol
  have hder : HasDerivAt (fun t ↦ As + (p0 - As) * exp ((-b) * t ^ 2 / 2)) _ t :=
    (((((hasDerivAt_id' _).fun_pow 2).const_mul (-b)).div_const 2).exp.const_mul (p0 - As)).const_add As
  rw [hder.deriv]
  ring

/-- The final active fraction after spike then flash, minus that after flash then spike, equals (Af − As)·(1 − exp(−u))·(1 − exp(−v)). -/
theorem spike_flash_order_difference (p0 As Af u v Dsym seqFS seqSF : ℝ) (hp0 : 0 < p0) (hAs : 0 < As) (hAf : 0 < Af)
    (hu : 0 < u) (hv : 0 < v) (eDsym : Dsym = (Af - As) * (1 - exp (-u)) * (1 - exp (-v)))
    (eseqFS : seqFS = As + (Af + (p0 - Af) * exp (-v) - As) * exp (-u))
    (eseqSF : seqSF = Af + (As + (p0 - As) * exp (-u) - Af) * exp (-v)) :
    seqSF - seqFS = Dsym := by
  subst eseqSF eseqFS eDsym
  ring

end DopantActivationByASpikeAnd
